import Mathlib

/-!
# Coercive voltage and permittivity of a ferroelectric in series with a passive layer

A ferroelectric (thickness tf, linear relative permittivity kf) lies in series with an interlayer (likewise ti, ki); e0 is the vacuum permittivity. The sweep is quasi-static, without leakage, interlayer charge or interface charge. With ferroelectric field Ex and switchable polarisation Px, the displacement is D = e0·kf·Ex + Px, and the voltage minus its built-in part is V = Ex·(tf + ti·kf/ki) + Px·ti/(e0·ki). Px is frozen until |Ex| reaches the switching field.

The hysteresis loop's switching flanks have slope dV/dD = ss = ti/(e0·ki); its frozen branches have capacitance per area cc. Between ascending and descending flank readings, mm is half the difference of mean voltages and hh half that of mean charges per area. The flanks' half-separation is U = mm − hh·ss at equal charge, and the coercive voltage Vc at equal polarisation. All variables are taken positive.
-/

open Real

namespace CoerciveVoltageAndPermittivityOfA

/-- At fixed polarisation, the ratio of dD/dEx to dV/dEx equals the series capacitance per area of the two layers, 1/(tf/(e0·kf) + ti/(e0·ki)). -/
theorem frozen_branch_slope_eq_series_capacitance (tf ti kf ki e0 Ex Px : ℝ) (htf : 0 < tf) (hti : 0 < ti) (hkf : 0 < kf) (hki : 0 < ki)
    (he0 : 0 < e0) (hEx : 0 < Ex) (hPx : 0 < Px)
    (hne : deriv (fun Ex ↦ Ex * (tf + ti * kf / ki) + Px * ti / (e0 * ki)) Ex ≠ 0) :
    deriv (fun Ex ↦ e0 * kf * Ex + Px) Ex / deriv (fun Ex ↦ Ex * (tf + ti * kf / ki) + Px * ti / (e0 * ki)) Ex = 1 / (tf / (e0 * kf) + ti / (e0 * ki)) := by
  have hder1 : HasDerivAt (fun Ex ↦ e0 * kf * Ex + Px) _ Ex :=
    ((hasDerivAt_id' _).const_mul (e0 * kf)).add_const Px
  have hder2 : HasDerivAt (fun Ex ↦ Ex * (tf + ti * kf / ki) + Px * ti / (e0 * ki)) _ Ex :=
    ((hasDerivAt_id' _).mul_const (tf + ti * kf / ki)).add_const (Px * ti / (e0 * ki))
  rw [hder1.deriv, hder2.deriv]
  field_simp

/-- With Ex as the switching field, dividing U = Ex·tf by one minus the product of flank slope and series capacitance per area gives the coercive voltage Vc = Ex·(tf + ti·kf/ki). -/
theorem coercive_voltage_from_half_separation_at_equal_charge (tf ti kf ki e0 Ex : ℝ) (htf : 0 < tf) (hti : 0 < ti) (hkf : 0 < kf) (hki : 0 < ki)
    (he0 : 0 < e0) (hEx : 0 < Ex)
    (hne : 1 - ti / (e0 * ki) / (tf / (e0 * kf) + ti / (e0 * ki)) ≠ 0) :
    Ex * tf / (1 - ti / (e0 * ki) / (tf / (e0 * kf) + ti / (e0 * ki))) = Ex * (tf + ti * kf / ki) := by
  field_simp
  ring

/-- At fixed mm, hh and cc, with ss·cc ≠ 1, the derivative of Vc = (mm − hh·ss)/(1 − ss·cc) with respect to the flank slope ss is (cc·Vc − hh)/(1 − ss·cc). -/
theorem coercive_voltage_deriv_flank_slope (ss cc mm hh : ℝ) (hss : 0 < ss) (hcc : 0 < cc) (hmm : 0 < mm) (hhh : 0 < hh)
    (hne : 1 - ss * cc ≠ 0) :
    deriv (fun ss ↦ (mm - hh * ss) / (1 - ss * cc)) ss = (cc * (mm - hh * ss) / (1 - ss * cc) - hh) / (1 - ss * cc) := by
  have hder : HasDerivAt (fun ss ↦ (mm - hh * ss) / (1 - ss * cc)) _ ss :=
    (((hasDerivAt_id' _).const_mul hh).const_sub mm).fun_div (((hasDerivAt_id' _).mul_const cc).const_sub 1) hne
  rw [hder.deriv]
  field_simp
  ring

/-- At fixed mm, hh and ss, with ss·cc ≠ 1, the derivative of Vc = (mm − hh·ss)/(1 − ss·cc) with respect to the capacitance per area cc is ss·(mm − hh·ss)/(1 − ss·cc)². -/
theorem coercive_voltage_deriv_capacitance (ss cc mm hh : ℝ) (hss : 0 < ss) (hcc : 0 < cc) (hmm : 0 < mm) (hhh : 0 < hh)
    (hne : 1 - ss * cc ≠ 0) (hne1 : (1 - ss * cc) ^ 2 ≠ 0) :
    deriv (fun cc ↦ (mm - hh * ss) / (1 - ss * cc)) cc = ss * (mm - hh * ss) / (1 - ss * cc) ^ 2 := by
  have hder : HasDerivAt (fun cc ↦ (mm - hh * ss) / (1 - ss * cc)) _ cc :=
    (hasDerivAt_const _ (mm - hh * ss)).fun_div (((hasDerivAt_id' _).const_mul ss).const_sub 1) hne
  rw [hder.deriv]
  ring

/-- At fixed ss, with ss·cc ≠ 1, the logarithm of cc/(1 − ss·cc), the inferred value of e0·kf/tf, has derivative 1/(cc·(1 − ss·cc)) with respect to the capacitance per area cc. -/
theorem log_permittivity_factor_deriv_capacitance (ss cc : ℝ) (hss : 0 < ss) (hcc : 0 < cc) (hne : 1 - ss * cc ≠ 0)
    (hne1 : cc * (1 - ss * cc) ≠ 0) :
    deriv (fun cc ↦ log (cc / (1 - ss * cc))) cc = 1 / (cc * (1 - ss * cc)) := by
  have hder : HasDerivAt (fun cc ↦ log (cc / (1 - ss * cc))) _ cc :=
    ((hasDerivAt_id' _).fun_div (((hasDerivAt_id' _).const_mul ss).const_sub 1) hne).log (by positivity)
  rw [hder.deriv]
  field_simp
  ring

/-- At fixed cc, with ss·cc ≠ 1, the logarithm of cc/(1 − ss·cc), the inferred value of e0·kf/tf, has derivative cc/(1 − ss·cc) with respect to the flank slope ss. -/
theorem log_permittivity_factor_deriv_flank_slope (ss cc : ℝ) (hss : 0 < ss) (hcc : 0 < cc) (hne : 1 - ss * cc ≠ 0) :
    deriv (fun ss ↦ log (cc / (1 - ss * cc))) ss = cc / (1 - ss * cc) := by
  have hder : HasDerivAt (fun ss ↦ log (cc / (1 - ss * cc))) _ ss :=
    ((hasDerivAt_const _ cc).fun_div (((hasDerivAt_id' _).mul_const cc).const_sub 1) hne).log (by positivity)
  rw [hder.deriv]
  field_simp
  ring

end CoerciveVoltageAndPermittivityOfA
